import Mathlib

/-!
# Energy transfer in a two-collision removal of tungsten atoms by ions

An ion of mass m1 enters a tungsten surface along the normal, rebounds from a deeper tungsten atom and then hits a surface tungsten atom from below. Each tungsten atom has mass m2, with m1 < m2 for the rebound. Both collisions are taken as head-on and elastic, each struck atom as free and at rest, and the ion loses no energy in between. In one collision the struck atom receives the fraction 4·m1·m2/(m1 + m2)² of the ion's kinetic energy; this fraction is also called u. In surface_atom_energy_after_two_collisions, v is the ion's velocity before the first collision, positive into the solid. In group_energy_from_shared_momentum, v is the speed the struck surface atom has before it shares its momentum with fluorine atoms of total mass m3, initially at rest, that leave with it.
-/

open Real

namespace EnergyTransferInATwoCollision

/-- One minus the energy fraction transferred in a collision equals the square of the ratio (m2 − m1)/(m2 + m1). This is the fraction of its kinetic energy that the ion keeps. -/
theorem energy_fraction_kept_by_ion (m1 m2 : ℝ) (hm1 : 0 < m1) (hm2 : 0 < m2) :
    1 - 4 * m1 * m2 / (m1 + m2) ^ 2 = ((m2 - m1) / (m2 + m1)) ^ 2 := by
  field_simp
  ring

/-- A surface atom with the velocity 2·m1·(m1 − m2)·v/(m1 + m2)² has a kinetic energy equal to the ion's initial kinetic energy times the fraction kept in the first collision and the fraction transferred in the second. -/
theorem surface_atom_energy_after_two_collisions (m1 m2 v : ℝ) (hm1 : 0 < m1) (hm2 : 0 < m2) (hv : 0 < v) :
    m2 * (2 * m1 * (m1 - m2) * v / (m1 + m2) ^ 2) ^ 2 / 2 = 4 * m1 * m2 / (m1 + m2) ^ 2 * (1 - 4 * m1 * m2 / (m1 + m2) ^ 2) * m1 * v ^ 2 / 2 := by
  field_simp
  ring

/-- The fraction of the ion energy that reaches the surface atom, u(1 − u), equals 1/4 minus the square of the difference between u and 1/2. -/
theorem two_collision_fraction_as_distance_from_half (u : ℝ) (hu : 0 < u) :
    u * (1 - u) = 1 / 4 - (u - 1 / 2) ^ 2 := by
  ring

/-- When the tungsten atom's momentum m2·v is carried by the whole group of mass m2 + m3, the group's translational energy is the kinetic energy of the tungsten atom alone divided by 1 + m3/m2. -/
theorem group_energy_from_shared_momentum (m2 m3 v : ℝ) (hm2 : 0 < m2) (hm3 : 0 < m3) (hv : 0 < v) :
    (m2 * v) ^ 2 / (2 * (m2 + m3)) = m2 * v ^ 2 / 2 / (1 + m3 / m2) := by
  field_simp

end EnergyTransferInATwoCollision
